import Mathlib

/-!
# Site loading and the pH adsorption edge of aluminium on quartz

Aluminium at total concentration M binds to identical, independent quartz sites at total concentration S, one ion per site, each ion releasing n protons. Assume equilibrium in an ideal solution at fixed pH, without electrostatic work, precipitation, hydrolysis or site ionisation. With bound metal fraction f, loading l = M/S, adsorption constant K and proton concentration H, mass action gives

f/((1 − f)(1 − l·f)) = KS/Hⁿ.

The site coverage is th = l·f. The adsorption edge is the curve of f against pH. For l < 2, its midpoint f = 1/2 is shifted from its position at vanishing loading by −log(1 − l/2)/(n·log 10) pH units, where log is the natural logarithm.
-/

open Real

namespace SiteLoadingAndThePhAdsorption

/-- For n > 0, the midpoint shift −log(1 − l/2)/(n·log 10) has derivative 1/(2n·log 10) with respect to the loading l at l = 0. -/
theorem midpoint_shift_slope_at_zero_loading (n : ℝ) (hn : 0 < n) (hne : n * log 10 ≠ 0) (hne1 : 2 * n * log 10 ≠ 0) :
    deriv (fun l ↦ (-log (1 - l / 2)) / (n * log 10)) 0 = 1 / (2 * n * log 10) := by
  have hder : HasDerivAt (fun l ↦ (-log (1 - l / 2)) / (n * log 10)) _ 0 :=
    ((((hasDerivAt_id' _).div_const 2).const_sub 1).log (by positivity)).fun_neg.div_const (n * log 10)
  rw [hder.deriv]
  ring

/-- For positive loading l and coverage th, and nonzero denominators, l times the mass-action expression f/((1 − f)(1 − l·f)) at f = th/l equals th/((1 − th)(1 − th/l)). -/
theorem mass_action_expression_in_site_coverage (l th : ℝ) (hl : 0 < l) (hth : 0 < th) (hne : (1 - th / l) * (1 - l * (th / l)) ≠ 0)
    (hne1 : (1 - th) * (1 - th / l) ≠ 0) :
    l * (th / l / ((1 - th / l) * (1 - l * (th / l)))) = th / ((1 - th) * (1 - th / l)) := by
  field_simp

end SiteLoadingAndThePhAdsorption
